import Mathlib

/-!
# Rayleigh waves on an isotropic half-space: the cubic for the surface speed

A homogeneous, isotropic, linear elastic solid with Lamé constants λ and μ fills a half-space with a stress-free surface. A Rayleigh wave is bound to this surface and fades with depth. Its speed obeys the Rayleigh condition (2 − x)² = 4√(1 − x)√(1 − kx) with 0 < x < 1. Here x is the squared ratio of the surface wave speed to the transverse bulk speed, and k = μ/(λ + 2μ) is the squared ratio of the transverse to the longitudinal bulk speed. P is the cubic polynomial x³ − 8x² + (24 − 16k)x − 16(1 − k), and kf = 1 − x/2 − x³/(16(1 − x)) is the value of k at which P vanishes for a given x. Poisson's ratio is v, with λ/μ = 2v/(1 − 2v).
-/

open Real

namespace RayleighWavesOnAnIsotropicHalf

/-- The difference between the two sides of the squared Rayleigh condition equals x times the cubic P. -/
theorem squared_rayleigh_condition_eq_x_mul_cubic (x k P : ℝ) (hx : 0 < x) (hk : 0 < k)
    (eP : P = x ^ 3 - 8 * x ^ 2 + (24 - 16 * k) * x - 16 * (1 - k)) :
    (2 - x) ^ 4 - 16 * (1 - x) * (1 - k * x) = x * P := by
  subst eP
  ring

/-- For x ≠ 1, the cubic P equals 16(1 − x) times the difference between k and kf. -/
theorem rayleigh_cubic_eq_linear_in_k (x k P kf : ℝ) (hx : 0 < x) (hk : 0 < k) (hne : 16 * (1 - x) ≠ 0)
    (eP : P = x ^ 3 - 8 * x ^ 2 + (24 - 16 * k) * x - 16 * (1 - k))
    (ekf : kf = 1 - x / 2 - x ^ 3 / (16 * (1 - x))) :
    P = 16 * (1 - x) * (k - kf) := by
  subst ekf eP
  grind

/-- The squared bulk speed ratio 1/(λ/μ + 2), with λ/μ expressed through Poisson's ratio v, equals (1 − 2v)/(2(1 − v)). -/
theorem squared_bulk_speed_ratio_from_poisson_ratio (v : ℝ) (hv : 0 < v) (hne : 2 * v / (1 - 2 * v) + 2 ≠ 0) (hne1 : 1 - 2 * v ≠ 0)
    (hne2 : 2 * (1 - v) ≠ 0) :
    1 / (2 * v / (1 - 2 * v) + 2) = (1 - 2 * v) / (2 * (1 - v)) := by
  field_simp
  ring

/-- For k = 1/3, three times the Rayleigh cubic is the product of x − 4 and the quadratic 3x² − 12x + 8. -/
theorem rayleigh_cubic_factorises_at_k_one_third (x : ℝ) (hx : 0 < x) :
    3 * (x ^ 3 - 8 * x ^ 2 + (24 - 16 * (1 / 3)) * x - 16 * (1 - 1 / 3)) = (x - 4) * (3 * x ^ 2 - 12 * x + 8) := by
  ring

end RayleighWavesOnAnIsotropicHalf
